import Mathlib

/-!
# Threading density and strain in a graded film

A film on a rigid wafer is graded in composition as it grows. Threading dislocations glide in it and leave misfit lines that relieve the misfit. Threads are neither created nor lost. In a square cell of side La, n1 threads glide along x and n2 along y, and each family relieves one in-plane direction. b is the edge component of the Burgers vector that lies in the interface and relieves misfit. g is the misfit added per unit time, that is, the growth rate times the misfit added per unit thickness.

For the approach to the steady state, the two families are equal and the glide speed is proportional to the film stress, which is proportional to the elastic strain. s is the film thickness divided by λ, where λ is the steady elastic strain divided by the misfit added per unit thickness. 1 − exp(−s) is the elastic strain divided by its steady value.
-/

open Real

namespace ThreadingDensityAndStrainInA

/-- If each family glides at the speed at which its relief keeps pace with grading, the threading density equals 2g divided by the product of b and the mean speed over all threads. -/
theorem threading_density_eq_with_mean_speed (b La n1 n2 g : ℝ) (hb : 0 < b) (hLa : 0 < La) (hn1 : 0 < n1) (hn2 : 0 < n2) (hg : 0 < g) :
    (n1 + n2) / La ^ 2 = 2 * g / (b * ((n1 * (g * La ^ 2 / (b * n1)) + n2 * (g * La ^ 2 / (b * n2))) / (n1 + n2))) := by
  field_simp
  ring

/-- The scaled elastic strain u = 1 − exp(−s) satisfies the balance of grading and relief, du/ds = 1 − u, at every s > 0. -/
theorem scaled_strain_satisfies_balance_for_linear_glide (s : ℝ) (hs : 0 < s) :
    deriv (fun s ↦ 1 - exp (-s)) s = 1 - (1 - exp (-s)) := by
  have hder : HasDerivAt (fun s ↦ 1 - exp (-s)) _ s :=
    (hasDerivAt_id' _).fun_neg.exp.const_sub 1
  rw [hder.deriv]
  ring

end ThreadingDensityAndStrainInA
